# A Hermitian matrix H has a symmetric propagator exp(-itH) at all times exactly when H is real

Take two basis states, 0 and 1, coupled by a nonzero complex number $b$, with $\hbar = 1$:

$$H=\begin{pmatrix}0&b\\ \bar b&0\end{pmatrix},\qquad H^2=|b|^2\,\mathbb 1 .$$

Since $H^2$ is a multiple of the identity, the exponential series sums to

$$e^{-itH}=\cos(|b|t)\,\mathbb 1-\frac{i\sin(|b|t)}{|b|}\,H .$$

The amplitude from 0 to 1 carries the factor $\bar b$, and the amplitude from 1 to 0 carries the factor $b$. They agree at all times only if $b$ is real. Their squared moduli are both $\sin^2(|b|t)$, whatever the phase of $b$. A symmetric propagator is therefore a stronger property than equal transition probabilities.

## Equal amplitudes and equal probabilities

Let $H$ be a finite complex matrix, $U_H(t)=e^{-itH}$ its propagator, and $P_{j\to k}(t)=|U_H(t)_{kj}|^2$. When $H$ is Hermitian and the basis orthonormal, $P_{j\to k}(t)$ is the probability of finding basis state $k$ at time $t$ after starting in $j$. For Hermitian $H$,

$$U_H(t)^T=U_H(t)\ \text{ for all real } t\quad\Longleftrightarrow\quad \operatorname{Im}H_{jk}=0\ \text{ for all } j,k .$$

The probabilities need less. If there are phases $w_j$ with $|w_j|=1$ and

$$w_jH_{kj}=H_{jk}w_k\quad\text{for all } j,k,$$

then $P_{j\to k}(t)=P_{k\to j}(t)$ at every time. A real Hermitian $H$ satisfies this with all $w_j=1$. Every Hermitian two-level Hamiltonian satisfies it with some choice of phases.

## Storing and reusing half of a propagator

A code that propagates with a fixed, finite Hamiltonian matrix in an orthonormal basis can use the first statement to store only one triangle of $U_H(t)$, or to reuse the amplitude from $j$ to $k$ for the reverse transition. This is valid when the matrix is real symmetric. The missing triangle must be copied without complex conjugation: $U_H(t)$ is complex symmetric, and in general it is not Hermitian. A routine for packed Hermitian matrices would fill in a wrong value wherever an off-diagonal entry is not real.

If only a table of probabilities is needed, the phase condition is enough to justify storing one triangle of that table. A complex Hamiltonian may satisfy it, but this has to be established for the matrix at hand. Agreement in a two-level test says nothing about larger systems, because for two levels the probabilities always agree.

## From the time derivative to the symmetry of H

Differentiating the exponential gives

$$\frac{d}{dt}U_H(t)=U_H(t)(-iH),\qquad U_H(0)=\mathbb 1 .$$

Since $H$ commutes with its own exponential, this is the usual Schrödinger equation. Transposition reverses products, so $(H^m)^T=(H^T)^m$ for every power. Applied term by term to the exponential series, this gives

$$U_H(t)^T=U_{H^T}(t).$$

Now let $A$ and $B$ be matrices and $W$ an invertible one. The central step is

$$WU_A(t)=U_B(t)W\ \text{ for all } t\quad\Longleftrightarrow\quad WA=BW .$$

From left to right, differentiate at $t=0$. This gives $W(-iA)=(-iB)W$, and multiplication by $i$ gives $WA=BW$. From right to left, write $B=WAW^{-1}$. Then $B^m=WA^mW^{-1}$ for every $m$, so the series gives $U_B(t)=WU_A(t)W^{-1}$. Multiply by $W$ on the right.

For the main equivalence, set $A=H^T$, $B=H$ and $W=\mathbb 1$. The propagator is symmetric at all times exactly when $H^T=H$. Hermiticity says $\overline{H_{kj}}=H_{jk}$. If also $H_{kj}=H_{jk}$, each entry equals its own conjugate and is real. Conversely, if all entries are real, the conjugation does nothing and Hermiticity becomes symmetry.

For the probabilities, keep $A=H^T$ and $B=H$, but let $W$ be diagonal with nonzero entries $w_j$. The $(j,k)$ entry of $WH^T=HW$ is $w_jH_{kj}=H_{jk}w_k$. The equivalence turns this into

$$w_jU_H(t)_{kj}=U_H(t)_{jk}w_k\quad\text{for all } t .$$

If $|w_j|=1$ for every $j$, taking moduli gives $|U_H(t)_{kj}|=|U_H(t)_{jk}|$, and squaring gives equal probabilities.

For a general Hermitian two-level matrix with $H_{01}\neq0$, choose $w_0=H_{01}/H_{10}$ and $w_1=1$. Because $H_{10}=\overline{H_{01}}$, the first factor has modulus one. Both off-diagonal conditions hold by substitution, and the diagonal ones are trivial. If $H_{01}=0$, then $H_{10}=0$ too, and $w_0=w_1=1$ works.

The Pauli matrix $\sigma_y$ separates the two properties:

$$e^{-it\sigma_y}=\begin{pmatrix}\cos t&-\sin t\\ \sin t&\cos t\end{pmatrix}.$$

The off-diagonal probabilities are equal, while the amplitudes have opposite signs. At $t=\pi$ the matrix is $-\mathbb 1$, which is symmetric although $\sigma_y$ is not real. Symmetry at a single time is therefore not a test for a real Hamiltonian.

## The Lean source

```lean
import Mathlib

open Matrix

namespace ReciprocalPropagation

noncomputable section

attribute [local instance] Matrix.linftyOpNormedRing Matrix.linftyOpNormedAlgebra

variable {n : Type*} [Fintype n] [DecidableEq n]

/-- The propagator `exp(-itH)` of a Hamiltonian matrix `H`, in units with `ℏ = 1`. -/
def propagator (H : Matrix n n ℂ) (t : ℝ) : Matrix n n ℂ :=
  NormedSpace.exp (t • ((-Complex.I) • H))

/-- The squared modulus of the propagator entry from `j` to `k`. For Hermitian `H` and an
orthonormal basis, this is the probability of finding the basis state `k` at time `t` after starting
in `j`. -/
def transitionProbability (H : Matrix n n ℂ) (t : ℝ) (j k : n) : ℝ :=
  ‖propagator H t k j‖ ^ 2

/-- At time zero the propagator is the identity. -/
theorem propagator_zero (H : Matrix n n ℂ) : propagator H 0 = 1 := by
  simp only [propagator, zero_smul, NormedSpace.exp_zero]

/-- The propagator obeys the Schrödinger equation `dU/dt = U (-iH)`. -/
theorem hasDerivAt_propagator (H : Matrix n n ℂ) (t : ℝ) :
    HasDerivAt (propagator H) (propagator H t * ((-Complex.I) • H)) t :=
  hasDerivAt_exp_smul_const ((-Complex.I) • H) t

/-- The transposed propagator is the propagator of the transposed Hamiltonian. -/
theorem propagator_transpose (H : Matrix n n ℂ) (t : ℝ) :
    (propagator H t)ᵀ = propagator Hᵀ t := by
  unfold propagator
  rw [← Matrix.exp_transpose, Matrix.transpose_smul, Matrix.transpose_smul]

/-- An invertible matrix `W` intertwines two propagators at all times exactly when it
intertwines their Hamiltonians. -/
theorem intertwines_propagators_iff (A B W : Matrix n n ℂ) (hW : IsUnit W) :
    (∀ t : ℝ, W * propagator A t = propagator B t * W) ↔ W * A = B * W := by
  constructor
  · intro h
    -- compare the time derivatives of both sides at `t = 0`
    have hA : HasDerivAt (fun t => W * propagator A t) _ 0 :=
      (hasDerivAt_propagator A 0).const_mul W
    have hB : HasDerivAt (fun t => propagator B t * W) _ 0 :=
      (hasDerivAt_propagator B 0).mul_const W
    rw [funext h] at hA
    have e := hA.unique hB
    simp only [propagator_zero, one_mul, Matrix.mul_smul, Matrix.smul_mul] at e
    have e' := congrArg (fun M => Complex.I • M) e
    simpa [smul_smul] using e'
  · intro h t
    have hdet := (Matrix.isUnit_iff_isUnit_det W).mp hW
    have h1 : W * W⁻¹ = 1 := Matrix.mul_nonsing_inv W hdet
    have h2 : W⁻¹ * W = 1 := Matrix.nonsing_inv_mul W hdet
    -- `B` is similar to `A`, and the exponential respects similarity
    have hB : B = W * A * W⁻¹ := by rw [h, mul_assoc, h1, mul_one]
    have hU : propagator B t = W * propagator A t * W⁻¹ := by
      unfold propagator
      rw [← Matrix.exp_conj W _ hW, hB]
      simp only [Matrix.mul_smul, Matrix.smul_mul]
    rw [hU, mul_assoc, h2, mul_one]

/-- For a Hermitian Hamiltonian, the propagator is a symmetric matrix at every time if and
only if all entries of the Hamiltonian are real. -/
theorem propagator_symmetric_iff_real (H : Matrix n n ℂ) (hH : H.IsHermitian) :
    (∀ t : ℝ, (propagator H t)ᵀ = propagator H t) ↔ ∀ j k, (H j k).im = 0 := by
  have key := intertwines_propagators_iff Hᵀ H 1 isUnit_one
  simp only [one_mul, mul_one] at key
  simp only [propagator_transpose]
  rw [key]
  -- a Hermitian matrix is symmetric exactly when it is real
  constructor
  · intro h j k
    have h1 : H j k = H k j := congrFun (congrFun h k) j
    have h2 := hH.apply j k
    rw [← h1] at h2
    exact Complex.conj_eq_iff_im.mp h2
  · intro h
    ext j k
    exact (hH.apply k j).symm.trans (Complex.conj_eq_iff_im.mpr (h j k))

/-- The propagator is symmetric up to fixed nonzero factors `w` on the basis states at all
times exactly when the Hamiltonian is symmetric up to the same factors. -/
theorem reciprocal_up_to_factors_iff (H : Matrix n n ℂ) (w : n → ℂ) (hw : ∀ j, w j ≠ 0) :
    (∀ (t : ℝ) (j k : n), w j * propagator H t k j = propagator H t j k * w k) ↔
      ∀ j k, w j * H k j = H j k * w k := by
  have hW : IsUnit (Matrix.diagonal w) := by
    rw [Matrix.isUnit_iff_isUnit_det, Matrix.det_diagonal, isUnit_iff_ne_zero]
    exact Finset.prod_ne_zero_iff.mpr fun j _ => hw j
  -- the relation between entries is a matrix identity with a diagonal intertwiner
  have entry : ∀ M : Matrix n n ℂ, Matrix.diagonal w * Mᵀ = M * Matrix.diagonal w ↔
      ∀ j k, w j * M k j = M j k * w k := by
    intro M
    rw [← Matrix.ext_iff]
    simp only [Matrix.diagonal_mul, Matrix.mul_diagonal, Matrix.transpose_apply]
  rw [← entry H, ← intertwines_propagators_iff Hᵀ H _ hW]
  refine forall_congr' fun t => ?_
  rw [← propagator_transpose]
  exact (entry _).symm

/-- If the matrix `H` is symmetric up to factors `w` of modulus one, in the sense of `hH`, then the
squared moduli of the propagator entries from `j` to `k` and from `k` to `j` are equal. -/
theorem transitionProbability_reciprocal (H : Matrix n n ℂ) (w : n → ℂ)
    (hw : ∀ j, ‖w j‖ = 1) (hH : ∀ j k, w j * H k j = H j k * w k) (t : ℝ) (j k : n) :
    transitionProbability H t j k = transitionProbability H t k j := by
  have hw0 : ∀ i, w i ≠ 0 := fun i hi => by
    have h := hw i
    rw [hi, norm_zero] at h
    exact zero_ne_one h
  have h := congrArg norm ((reciprocal_up_to_factors_iff H w hw0).mpr hH t j k)
  rw [norm_mul, norm_mul, hw, hw, one_mul, mul_one] at h
  unfold transitionProbability
  rw [h]

/-- In every two-level system with a Hermitian Hamiltonian, real or complex, the transition
probabilities are equal in both directions. -/
theorem two_level_reciprocal (H : Matrix (Fin 2) (Fin 2) ℂ) (hH : H.IsHermitian)
    (t : ℝ) (j k : Fin 2) :
    transitionProbability H t j k = transitionProbability H t k j := by
  have h10 : H 1 0 = star (H 0 1) := (hH.apply 1 0).symm
  by_cases hb : H 0 1 = 0
  · have hc : H 1 0 = 0 := by rw [h10, hb, star_zero]
    refine transitionProbability_reciprocal H (fun _ => 1) (fun _ => norm_one) ?_ t j k
    intro a b
    fin_cases a <;> fin_cases b <;> simp [hb, hc]
  · have hc : H 1 0 ≠ 0 := by
      rw [h10]
      exact star_ne_zero.mpr hb
    -- the factor of the first basis state is the ratio of the two off-diagonal entries
    refine transitionProbability_reciprocal H ![H 0 1 / H 1 0, 1] ?_ ?_ t j k
    · refine Fin.forall_fin_two.mpr ⟨?_, norm_one⟩
      change ‖H 0 1 / H 1 0‖ = 1
      rw [norm_div, h10, norm_star, div_self (norm_ne_zero_iff.mpr hb)]
    · simp only [Fin.forall_fin_two]
      refine ⟨⟨mul_comm _ _, ?_⟩, ?_, mul_comm _ _⟩
      · change H 0 1 / H 1 0 * H 1 0 = H 0 1 * 1
        field_simp
      · change 1 * H 0 1 = H 1 0 * (H 0 1 / H 1 0)
        field_simp

/-- The Pauli matrix `σ_y`. -/
def pauliY : Matrix (Fin 2) (Fin 2) ℂ := !![0, -Complex.I; Complex.I, 0]

/-- The Hermitian Hamiltonian `σ_y` has equal transition probabilities in both directions at
all times, yet its propagator is not symmetric at all times. -/
theorem pauliY_reciprocal_not_symmetric :
    pauliY.IsHermitian ∧
      (∀ (t : ℝ) (j k : Fin 2),
        transitionProbability pauliY t j k = transitionProbability pauliY t k j) ∧
      ¬ ∀ t : ℝ, (propagator pauliY t)ᵀ = propagator pauliY t := by
  have hH : pauliY.IsHermitian := by
    ext i j
    fin_cases i <;> fin_cases j <;> simp [pauliY, Matrix.conjTranspose_apply]
  refine ⟨hH, two_level_reciprocal pauliY hH, ?_⟩
  rw [propagator_symmetric_iff_real pauliY hH]
  intro h
  have h1 := h 1 0
  simp [pauliY] at h1

end

end ReciprocalPropagation
```

```lean
#print axioms ReciprocalPropagation.propagator_symmetric_iff_real
#print axioms ReciprocalPropagation.pauliY_reciprocal_not_symmetric
```

```
'ReciprocalPropagation.propagator_symmetric_iff_real' depends on axioms: [propext, Classical.choice, Quot.sound]
'ReciprocalPropagation.pauliY_reciprocal_not_symmetric' depends on axioms: [propext, Classical.choice, Quot.sound]
```

## Fixed Hamiltonians in a finite orthonormal basis

In the file, `n` is a finite set of basis labels and `H : Matrix n n ℂ` is the Hamiltonian matrix. `propagator H t` is $e^{-itH}$ with $\hbar=1$ and real time `t`. The arguments of `transitionProbability H t j k` run from initial to final state, so it reads the matrix entry `propagator H t k j`. This interpretation as a probability presupposes an orthonormal basis and a Hermitian $H$.

`propagator_symmetric_iff_real` states the main equivalence. Its hypothesis `H.IsHermitian` expresses that $H$ is an observable energy, and the condition `(H j k).im = 0` says that an entry is real. The quantifier over `t` belongs to the left-hand side of the equivalence.

`reciprocal_up_to_factors_iff` is an equivalence for amplitudes with given nonzero factors `w`. `transitionProbability_reciprocal` goes only one way: phases satisfying the condition imply equal probabilities. It does not assume Hermiticity. Physically, choose phases $d_j$ with $d_j^2=w_j$ and multiply basis state $j$ by $d_j$. The Hamiltonian matrix in the new basis has entries $\overline{d_j}H_{jk}d_k$ and is symmetric, hence real if $H$ is Hermitian, while the probabilities are unchanged. `two_level_reciprocal` states equal probabilities for every Hermitian matrix indexed by `Fin 2`, with suitable phases $w_j$ constructed in its proof, and `pauliY_reciprocal_not_symmetric` states that $\sigma_y$ has equal probabilities at all times but not a symmetric propagator at all times.

The theorems concern the exact exponential of one time-independent matrix. They do not cover rounding errors, approximate integrators, infinite-dimensional operators or non-orthogonal basis sets. Nor do they cover a time-dependent Hamiltonian: if $U_1$ and $U_2$ are symmetric, then $(U_2U_1)^T=U_1U_2$, which differs from $U_2U_1$ unless the factors commute.

## Where reciprocity breaks

The following small examples are ordinary calculations that accompany the file and are not theorems in it.

Without Hermiticity, the main equivalence fails in both directions. The $1\times1$ matrix $H=(i)$ has propagator $(e^t)$, which is symmetric, yet its entry is not real. The real matrix

$$H=\begin{pmatrix}0&1\\0&0\end{pmatrix}$$

has $H^2=0$ and hence $e^{-itH}=\mathbb 1-itH$, which is not symmetric for $t\neq0$. For a Hermitian $1\times1$ matrix, both sides of the equivalence are automatically true.

Without the phase condition, equal probabilities can fail from three states on. Number the sites of a ring 0, 1, 2, and let $H_{k+1,k}=i$ and $H_{k,k+1}=-i$, with indices modulo 3 and zeros on the diagonal. This matrix is Hermitian. The phase condition would require $w_k=-w_{k+1}$ on each of the three bonds, and going once around the ring would give $w_0=-w_0$, which is impossible for a phase. The propagator is a real rotation about the axis $(1,1,1)$ by the angle $\theta=\sqrt3\,t$, with

$$U_H(t)_{10}=\frac{1-\cos\theta}{3}+\frac{\sin\theta}{\sqrt3},\qquad
U_H(t)_{01}=\frac{1-\cos\theta}{3}-\frac{\sin\theta}{\sqrt3}.$$

At $\theta=2\pi/3$ these are 1 and 0. The transition from 0 to 1 is then certain, and the reverse transition has probability zero.

## One intertwining lemma behind the theorems

`propagator_zero` and `hasDerivAt_propagator` supply the initial value and the derivative. `propagator_transpose` moves the transpose from the exponential to the Hamiltonian.

`intertwines_propagators_iff` carries the main argument. In its first direction, `hA` and `hB` are the derivatives of the two sides at zero. The assumption `h` makes the two functions equal, and `hA.unique hB` equates their derivatives. Multiplying by `Complex.I` removes the factor $-i$. In the other direction, `hB` writes $B$ as $WAW^{-1}$, and `Matrix.exp_conj` carries the conjugation through the exponential.

`propagator_symmetric_iff_real` applies this lemma with `W` equal to the identity. What remains is the comparison of $H_{jk}$, $H_{kj}$ and their conjugates, with `Complex.conj_eq_iff_im` translating "equal to its conjugate" into "zero imaginary part".

In `reciprocal_up_to_factors_iff`, the nonzero factors make the determinant of `Matrix.diagonal w` nonzero, so that matrix is invertible. The auxiliary statement `entry` translates between the matrix identity and its entries, and is used for both the Hamiltonian and the propagator. `transitionProbability_reciprocal` then takes norms, where the phases drop out.

`two_level_reciprocal` splits on whether `H 0 1` vanishes and supplies the phases found above. The last theorem obtains equal probabilities for $\sigma_y$ from this result. It refutes symmetry at all times through the main equivalence, since the entry `pauliY 1 0` is $i$ and has a nonzero imaginary part.
